import Mathlib

/-!
# Geminal triples in N₂: relative size and overlap with the conventional triples

In CCSD-F12 for N₂, the doubles are frozen and the geminal doubles are scaled by λ in the triples step. The triples source is W₀ + λW′, with W₀ conventional and W′ geminal. For real orbitals and energy denominators Δ > 0, the fourth-order triples energy is −(p0 + 2λ·p1 + λ²·p2). Here p0 = ΣW₀²/Δ, p1 = ΣW₀W′/Δ and p2 = ΣW′²/Δ are sums over distinct triples, all assumed positive. They are inner products with weight 1/Δ, so fr = √(p2/p0) is the relative size of the geminal source and fk = p1/√(p0·p2) is the cosine between the two sources. The part of W′ perpendicular to W₀ is W⊥ = W′ − (p1/p0)W₀. When p0 and p2 are inferred from rounded energies, their errors are treated as independent, with positive variances v0 and v2 respectively.
-/

open Real

namespace GeminalTriplesInNRelativeSize

/-- The first-order propagated variance of the relative size fr = √(p2/p0), namely (∂fr/∂p0)²·v0 + (∂fr/∂p2)²·v2, equals fr²·(v2/p2² + v0/p0²)/4. -/
theorem first_order_variance_of_relative_size (p0 p2 v0 v2 fr : ℝ) (hp0 : 0 < p0) (hp2 : 0 < p2) (hv0 : 0 < v0) (hv2 : 0 < v2)
    (efr : fr = √(p2 / p0)) :
    (deriv (fun p0 ↦ √(p2 / p0)) p0) ^ 2 * v0 + (deriv (fun p2 ↦ √(p2 / p0)) p2) ^ 2 * v2 = fr ^ 2 * (v2 / p2 ^ 2 + v0 / p0 ^ 2) / 4 := by
  subst efr
  have hder1 : HasDerivAt (fun p0 ↦ √(p2 / p0)) _ p0 :=
    ((hasDerivAt_const _ p2).fun_div (hasDerivAt_id' _) (by positivity)).sqrt (by positivity)
  have hder2 : HasDerivAt (fun p2 ↦ √(p2 / p0)) _ p2 :=
    ((hasDerivAt_id' _).div_const p0).sqrt (by positivity)
  rw [hder1.deriv, hder2.deriv]
  grind

/-- The expression p2 − 2(p1/p0)·p1 + (p1/p0)²·p0, which is the squared norm ΣW⊥²/Δ written out, equals p2·(1 − fk²), where fk is the cosine between the geminal and conventional sources. -/
theorem squared_norm_of_perpendicular_geminal_source (p0 p1 p2 fk : ℝ) (hp0 : 0 < p0) (hp1 : 0 < p1) (hp2 : 0 < p2)
    (efk : fk = p1 / √(p0 * p2)) :
    p2 - 2 * (p1 / p0) * p1 + (p1 / p0) ^ 2 * p0 = p2 * (1 - fk ^ 2) := by
  subst efk
  field_simp
  rw [Real.sq_sqrt (by positivity)]
  ring

end GeminalTriplesInNRelativeSize
